import Mathlib

/-!
# Current responsivity of a Schottky diode detector: local exponents

A forward-biased Schottky diode detects a weak signal of angular frequency ω. Its junction current grows exponentially with voltage, so at bias current I₀ the junction resistance is Rj = nkT/(qI₀), with ideality factor n, Boltzmann constant k, temperature T and elementary charge q. The junction capacitance Cj lies in parallel with Rj, and the resistance Rs in series with both.

X = Rs/Rj and Y = ω²Cj²RsRj. The current responsivity, the rise in mean current per absorbed signal power at fixed mean terminal voltage, is taken as β = β₀/((1 + X)(1 + X + Y)), with β₀ = q/(2nkT).

mm is the factor multiplying one of ω, Rs, I₀ and T, while the others, Cj and n stay fixed. The local exponent of β is the derivative of ln β with respect to mm at mm = 1; additive constants in ln β are omitted.
-/

open Real

namespace CurrentResponsivityOfASchottkyDiode

/-- The denominator (1 + X)(1 + X + Y) of the current responsivity equals (1 + X)² + Y + XY. -/
theorem responsivity_denominator_expansion (X Y : ℝ) (hX : 0 < X) (hY : 0 < Y) :
    (1 + X) * (1 + X + Y) = (1 + X) ^ 2 + Y + X * Y := by
  ring

/-- The local exponent of the current responsivity in the signal frequency is −2Y/(1 + X + Y). -/
theorem responsivity_frequency_exponent (X Y : ℝ) (hX : 0 < X) (hY : 0 < Y) :
    deriv (fun mm ↦ -log ((1 + X) * (1 + X + Y * mm ^ 2))) 1 = (-2) * Y / (1 + X + Y) := by
  have hder : HasDerivAt (fun mm ↦ -log ((1 + X) * (1 + X + Y * mm ^ 2))) _ 1 :=
    ((((((hasDerivAt_id' _).fun_pow 2).const_mul Y).const_add (1 + X)).const_mul (1 + X)).log (by positivity)).fun_neg
  rw [hder.deriv]
  field_simp
  ring

/-- The local exponent of the current responsivity in the series resistance is −(2X(1 + X) + Y + 2XY)/((1 + X)(1 + X + Y)). -/
theorem responsivity_series_resistance_exponent (X Y : ℝ) (hX : 0 < X) (hY : 0 < Y) :
    deriv (fun mm ↦ -log ((1 + X * mm) * (1 + X * mm + Y * mm))) 1 = (-(2 * X * (1 + X) + Y + 2 * X * Y)) / ((1 + X) * (1 + X + Y)) := by
  have hder : HasDerivAt (fun mm ↦ -log ((1 + X * mm) * (1 + X * mm + Y * mm))) _ 1 :=
    (((((hasDerivAt_id' _).const_mul X).const_add 1).fun_mul ((((hasDerivAt_id' _).const_mul X).const_add 1).fun_add ((hasDerivAt_id' _).const_mul Y))).log (by positivity)).fun_neg
  rw [hder.deriv]
  ring

/-- The local exponent of the current responsivity in the bias current is (Y − 2X(1 + X))/((1 + X)(1 + X + Y)). -/
theorem responsivity_bias_current_exponent (X Y : ℝ) (hX : 0 < X) (hY : 0 < Y) :
    deriv (fun mm ↦ -log ((1 + X * mm) * (1 + X * mm + Y / mm))) 1 = (Y - 2 * X * (1 + X)) / ((1 + X) * (1 + X + Y)) := by
  have hder : HasDerivAt (fun mm ↦ -log ((1 + X * mm) * (1 + X * mm + Y / mm))) _ 1 :=
    (((((hasDerivAt_id' _).const_mul X).const_add 1).fun_mul ((((hasDerivAt_id' _).const_mul X).const_add 1).fun_add ((hasDerivAt_const _ Y).fun_div (hasDerivAt_id' _) (by positivity)))).log (by positivity)).fun_neg
  rw [hder.deriv]
  ring

/-- At fixed bias current, the local exponent of the current responsivity in the temperature is −1 − p, where p = (Y − 2X(1 + X))/((1 + X)(1 + X + Y)) is the exponent in the bias current. -/
theorem responsivity_temperature_exponent_at_fixed_bias_current (X Y : ℝ) (hX : 0 < X) (hY : 0 < Y) :
    deriv (fun mm ↦ -log (mm * (1 + X / mm) * (1 + X / mm + Y * mm))) 1 = (-1) - (Y - 2 * X * (1 + X)) / ((1 + X) * (1 + X + Y)) := by
  have hder : HasDerivAt (fun mm ↦ -log (mm * (1 + X / mm) * (1 + X / mm + Y * mm))) _ 1 :=
    ((((hasDerivAt_id' _).fun_mul (((hasDerivAt_const _ X).fun_div (hasDerivAt_id' _) (by positivity)).const_add 1)).fun_mul ((((hasDerivAt_const _ X).fun_div (hasDerivAt_id' _) (by positivity)).const_add 1).fun_add ((hasDerivAt_id' _).const_mul Y))).log (by positivity)).fun_neg
  rw [hder.deriv]
  field_simp
  ring

end CurrentResponsivityOfASchottkyDiode
